import Mathlib

/-!
# Symmetric (Löwdin) orthogonalisation of two overlapping orbitals

Two real, normalised, linearly independent atomic orbitals φ₁ and φ₂ have the overlap integral s = ∫φ₁φ₂ d³r. Symmetric orthogonalisation with the inverse square root of their overlap matrix gives the Löwdin orbitals λ₁ = Ac·φ₁ + Bc·φ₂ and λ₂ = Bc·φ₁ + Ac·φ₂. The coefficients are taken as given: Ac = (1/√(1+s) + 1/√(1−s))/2 and Bc = (1/√(1+s) − 1/√(1−s))/2. The abbreviation q stands for 1/√(1−s²). The hypotheses s > 0 and √(1−s) ≠ 0 restrict the overlap to 0 < s < 1. The symbol f1 is the common value of φ₁ and φ₂ at a point where they are equal, such as a point on the plane midway between the nuclei for the 1s pair of H₂.
-/

open Real

namespace SymmetricLWdinOrthogonalisationOfTwo

/-- The squares of the two Löwdin coefficients add up to q² = 1/(1−s²). -/
theorem lowdin_coefficients_sum_of_squares (s Ac Bc q : ℝ) (hs : 0 < s) (hne : √(1 - s) ≠ 0) (hne1 : √(1 - s ^ 2) ≠ 0)
    (eAc : Ac = (1 / √(1 + s) + 1 / √(1 - s)) / 2)
    (eBc : Bc = (1 / √(1 + s) - 1 / √(1 - s)) / 2) (eq : q = 1 / √(1 - s ^ 2)) :
    Ac ^ 2 + Bc ^ 2 = q ^ 2 := by
  subst eq eBc eAc
  grind

/-- Twice the product of the two Löwdin coefficients equals −s·q². -/
theorem lowdin_coefficients_twice_product (s Ac Bc q : ℝ) (hs : 0 < s) (hne : √(1 - s) ≠ 0) (hne1 : √(1 - s ^ 2) ≠ 0)
    (eAc : Ac = (1 / √(1 + s) + 1 / √(1 - s)) / 2)
    (eBc : Bc = (1 / √(1 + s) - 1 / √(1 - s)) / 2) (eq : q = 1 / √(1 - s ^ 2)) :
    2 * Ac * Bc = (-s) * q ^ 2 := by
  subst eq eBc eAc
  grind

/-- At a point where both atomic orbitals have the value f1, the product λ₁λ₂ of the Löwdin orbitals equals f1²/(1+s). -/
theorem lowdin_product_where_orbitals_are_equal (s f1 : ℝ) (hs : 0 < s) (hne : √(1 - s) ≠ 0) :
    ((1 / √(1 + s) + 1 / √(1 - s)) / 2 * f1 + (1 / √(1 + s) - 1 / √(1 - s)) / 2 * f1) * ((1 / √(1 + s) - 1 / √(1 - s)) / 2 * f1 + (1 / √(1 + s) + 1 / √(1 - s)) / 2 * f1) = f1 ^ 2 / (1 + s) := by
  field_simp
  rw [Real.sq_sqrt (by positivity)]
  ring

end SymmetricLWdinOrthogonalisationOfTwo
